import Mathlib

/-!
# Velocity profile and return flow in a heated horizontal channel

A gas flows along x with mean velocity v between horizontal plates at z = 0 and z = h, both at temperature T₀ + Ax with A > 0. The flow is steady, laminar, two-dimensional and fully developed, in the Boussinesq approximation. With s = z/h and axial velocity u = v·f(s), the momentum balances give f‴ = G, where G = gβAh³/(νv); g is the gravitational acceleration, β the thermal expansion coefficient and ν the kinematic viscosity. No slip at the plates and the prescribed mean velocity give f = c₁s + c₂s² + Gs³/6, with c₁ = 6 + G/12 and c₂ = −6 − G/4.

In the theorems, ss is the scaled height s, Gs is the buoyancy parameter G, fp is the scaled velocity f = u/v, and tt is t = 1 − s, the distance below the ceiling divided by h.
-/

open Real

namespace VelocityProfileAndReturnFlowIn

/-- For s > 0 and G > 0, the cubic (6 + G/12)s + (−6 − G/4)s² + Gs³/6 equals the factorised velocity profile f = s(1 − s)[6 + G(1 − 2s)/12]. -/
theorem cubic_velocity_profile_eq_factorised_form (ss Gs fp : ℝ) (hss : 0 < ss) (hGs : 0 < Gs)
    (efp : fp = ss * (1 - ss) * (6 + Gs * (1 - 2 * ss) / 12)) :
    (6 + Gs / 12) * ss + ((-6) - Gs / 4) * ss ^ 2 + Gs * ss ^ 3 / 6 = fp := by
  subst efp
  ring

/-- For t > 0 and G > 0, the velocity profile s(1 − s)[6 + G(1 − 2s)/12] at s = 1 − t equals −(G/6)·t(1 − t)(δ − t), where δ = 1/2 − 36/G. -/
theorem velocity_profile_in_distance_below_ceiling (tt Gs : ℝ) (htt : 0 < tt) (hGs : 0 < Gs) :
    (1 - tt) * (1 - (1 - tt)) * (6 + Gs * (1 - 2 * (1 - tt)) / 12) = (-(Gs / 6)) * tt * (1 - tt) * (1 / 2 - 36 / Gs - tt) := by
  field_simp
  ring

end VelocityProfileAndReturnFlowIn
